import Mathlib

/-!
# Sensitivity of the inferred diffusion coefficient of a colloid monolayer

Paramagnetic particles form a monolayer at a flat water-air interface and repel one another with pair energy k_BT·L³/r³ at distance r, which defines the length L. Let γ(q) be the initial decay rate of the density correlation at in-plane wavenumber q, and S(q) the static structure factor. The model takes γS/q² = a + b/q with a = D₀ − g0·L·b, where D₀ is the single-particle diffusion coefficient and g0 = (3/2)Γ(2/3). The values of γS/q² at the two wavenumbers p1 and p3 are z1 and z3. They fix a = (p3·z3 − p1·z1)/(p3 − p1) and b = p1·p3·(z1 − z3)/(p3 − p1), and the inferred diffusion coefficient is D₀ = a + g0·L·b.
-/

open Real

namespace SensitivityOfTheInferredDiffusionCoefficient

/-- The derivative of the inferred diffusion coefficient with respect to z1, the value of γS/q² at wavenumber p1, is −p1(1 − g0·L·p3)/(p3 − p1), with z3 and L held fixed. -/
theorem deriv_diffusion_coefficient_wrt_z1 (p1 p3 z1 z3 L g0 : ℝ) (hp1 : 0 < p1) (hp3 : 0 < p3) (hz1 : 0 < z1) (hz3 : 0 < z3)
    (hL : 0 < L) (hg0 : 0 < g0) (hne : p3 - p1 ≠ 0) :
    deriv (fun z1 ↦ (p3 * z3 - p1 * z1) / (p3 - p1) + g0 * L * p1 * p3 * (z1 - z3) / (p3 - p1)) z1 = (-p1) * (1 - g0 * L * p3) / (p3 - p1) := by
  have hder : HasDerivAt (fun z1 ↦ (p3 * z3 - p1 * z1) / (p3 - p1) + g0 * L * p1 * p3 * (z1 - z3) / (p3 - p1)) _ z1 :=
    ((((hasDerivAt_id' _).const_mul p1).const_sub (p3 * z3)).div_const (p3 - p1)).fun_add ((((hasDerivAt_id' _).sub_const z3).const_mul (g0 * L * p1 * p3)).div_const (p3 - p1))
  rw [hder.deriv]
  ring

/-- The derivative of the inferred diffusion coefficient with respect to z3, the value of γS/q² at wavenumber p3, is p3(1 − g0·L·p1)/(p3 − p1), with z1 and L held fixed. -/
theorem deriv_diffusion_coefficient_wrt_z3 (p1 p3 z1 z3 L g0 : ℝ) (hp1 : 0 < p1) (hp3 : 0 < p3) (hz1 : 0 < z1) (hz3 : 0 < z3)
    (hL : 0 < L) (hg0 : 0 < g0) (hne : p3 - p1 ≠ 0) :
    deriv (fun z3 ↦ (p3 * z3 - p1 * z1) / (p3 - p1) + g0 * L * p1 * p3 * (z1 - z3) / (p3 - p1)) z3 = p3 * (1 - g0 * L * p1) / (p3 - p1) := by
  have hder : HasDerivAt (fun z3 ↦ (p3 * z3 - p1 * z1) / (p3 - p1) + g0 * L * p1 * p3 * (z1 - z3) / (p3 - p1)) _ z3 :=
    ((((hasDerivAt_id' _).const_mul p3).sub_const (p1 * z1)).div_const (p3 - p1)).fun_add ((((hasDerivAt_id' _).const_sub z1).const_mul (g0 * L * p1 * p3)).div_const (p3 - p1))
  rw [hder.deriv]
  ring

/-- The derivative of the inferred diffusion coefficient with respect to the repulsion length L is g0·p1·p3·(z1 − z3)/(p3 − p1), which is g0·b, with z1 and z3 held fixed. -/
theorem deriv_diffusion_coefficient_wrt_repulsion_length (p1 p3 z1 z3 L g0 : ℝ) (hp1 : 0 < p1) (hp3 : 0 < p3) (hz1 : 0 < z1) (hz3 : 0 < z3)
    (hL : 0 < L) (hg0 : 0 < g0) (hne : p3 - p1 ≠ 0) :
    deriv (fun L ↦ (p3 * z3 - p1 * z1) / (p3 - p1) + g0 * L * p1 * p3 * (z1 - z3) / (p3 - p1)) L = g0 * p1 * p3 * (z1 - z3) / (p3 - p1) := by
  have hder : HasDerivAt (fun L ↦ (p3 * z3 - p1 * z1) / (p3 - p1) + g0 * L * p1 * p3 * (z1 - z3) / (p3 - p1)) _ L :=
    ((((((hasDerivAt_id' _).const_mul g0).mul_const p1).mul_const p3).mul_const (z1 - z3)).div_const (p3 - p1)).const_add ((p3 * z3 - p1 * z1) / (p3 - p1))
  rw [hder.deriv]
  ring

end SensitivityOfTheInferredDiffusionCoefficient
